import Mathlib

/-!
# Oxygen in silver: temperature slope of Sieverts' law and elastic energy of a strained film

Oxygen from an ideal gas dissolves in silver as dilute, independent atoms. Sieverts' law gives the oxygen atoms per silver atom as xs = (p/p₀)^(1/2)·exp(ΔS/Rs − ΔH/(Rs·T)), with O₂ pressure p, standard pressure p₀, gas constant Rs and temperature T. Per mole of dissolved atoms, Hs and Ss are the dissolution enthalpy ΔH and standard entropy ΔS (without the entropy of arrangement) at the reference temperature Tr, Cs is the constant heat capacity change, and Hf is ΔH at T.

A (100) silver film, free of normal stress, has equal strain es in both in-plane directions. Its elastic constants a = C₁₁ and b = C₁₂ and its biaxial modulus Ms are independent of xs. Vm is the volume per mole of silver. Dissolved oxygen expands the crystal isotropically by the volume vs per mole of atoms.
-/

open Real

namespace OxygenInSilverTemperatureSlopeOf

/-- With ΔH = Hs + Cs·(T − Tr) and ΔS = Ss + Cs·ln(T/Tr), the derivative of the exponent ΔS/Rs − ΔH/(Rs·T) with respect to T is Hf/(Rs·T²), where Hf is ΔH at T. Here T, Tr, Hs, Ss, Cs and Rs are taken positive. -/
theorem sieverts_exponent_temperature_derivative (T Tr Hs Ss Cs Rs Hf : ℝ) (hT : 0 < T) (hTr : 0 < Tr) (hHs : 0 < Hs) (hSs : 0 < Ss)
    (hCs : 0 < Cs) (hRs : 0 < Rs) (eHf : Hf = Hs + Cs * (T - Tr)) :
    deriv (fun T ↦ (Ss + Cs * log (T / Tr)) / Rs - (Hs + Cs * (T - Tr)) / (Rs * T)) T = Hf / (Rs * T ^ 2) := by
  subst eHf
  have hder : HasDerivAt (fun T ↦ (Ss + Cs * log (T / Tr)) / Rs - (Hs + Cs * (T - Tr)) / (Rs * T)) _ T :=
    ((((((hasDerivAt_id' _).div_const Tr).log (by positivity)).const_mul Cs).const_add Ss).div_const Rs).fun_sub (((((hasDerivAt_id' _).sub_const Tr).const_mul Cs).const_add Hs).fun_div ((hasDerivAt_id' _).const_mul Rs) (by positivity))
  rw [hder.deriv]
  field_simp
  ring

/-- For positive a, b and es, the elastic energy per volume of a cubic crystal with strain es in both in-plane directions and normal strain −2·b·es/a equals (a + b − 2·b²/a)·es². -/
theorem biaxial_elastic_energy_density (es a b : ℝ) (hes : 0 < es) (ha : 0 < a) (hb : 0 < b) :
    a * (2 * es ^ 2 + ((-2) * b * es / a) ^ 2) / 2 + b * (es ^ 2 + 2 * es * ((-2) * b * es / a)) = (a + b - 2 * b ^ 2 / a) * es ^ 2 := by
  field_simp
  ring

/-- For positive es, Vm, vs and Ms, the elastic energy per mole of silver, Vm·Ms·(es − xs·vs/(3·Vm))², has the derivative −2·Ms·es·vs/3 with respect to the oxygen content xs at xs = 0, with the in-plane strain es held fixed. -/
theorem elastic_energy_derivative_at_zero_oxygen_content (es Vm vs Ms : ℝ) (hes : 0 < es) (hVm : 0 < Vm) (hvs : 0 < vs) (hMs : 0 < Ms) :
    deriv (fun xs ↦ Vm * Ms * (es - xs * vs / (3 * Vm)) ^ 2) 0 = (-2) * Ms * es * vs / 3 := by
  have hder : HasDerivAt (fun xs ↦ Vm * Ms * (es - xs * vs / (3 * Vm)) ^ 2) _ 0 :=
    (((((hasDerivAt_id' _).mul_const vs).div_const (3 * Vm)).const_sub es).fun_pow 2).const_mul (Vm * Ms)
  rw [hder.deriv]
  grind

end OxygenInSilverTemperatureSlopeOf
